import Mathlib

/-!
# Regular liquid and compound potentials for a quaternary III–V alloy

Group III elements A, B and group V elements C, D form a regular liquid and the solid compounds AC, AD, BC, BD at temperature T. Indices 1 to 4 stand for A to D. The liquid holds n1 to n4 moles of them, nt in total; its total excess Gibbs energy GE is the sum of a_ij·n_i·n_j/nt over pairs, with constant interaction coefficients a12 to a34.

q is RT, and eA to eD are the chemical potentials of the pure liquid elements. pAC to pBD are those of the pure solid compounds per mole of formula units. fAC to fBD are each compound's entropy of fusion times (melting temperature − T), with equal heat capacities of the solid and its stoichiometric liquid assumed. The premise for AC is pAC = eA + eC − q·ln 4 + a13/2 − fAC, and likewise for the others. The q, e and f are taken as positive.
-/

open Real

namespace RegularLiquidAndCompoundPotentialsFor

/-- The derivative of the liquid's total excess Gibbs energy with respect to the amount of A, at fixed amounts of B, C and D, equals the sum of A's interaction coefficients with the other elements, each weighted by that element's mole fraction, minus the excess Gibbs energy per mole of atoms. -/
theorem deriv_total_excess_gibbs_energy_regular_liquid (n1 n2 n3 n4 a12 a13 a14 a23 a24 a34 nt GE : ℝ) (hn1 : 0 < n1) (hn2 : 0 < n2)
    (hn3 : 0 < n3) (hn4 : 0 < n4) (ent : nt = n1 + n2 + n3 + n4)
    (eGE : GE = (a12 * n1 * n2 + a13 * n1 * n3 + a14 * n1 * n4 + a23 * n2 * n3 + a24 * n2 * n4 + a34 * n3 * n4) / nt) :
    deriv (fun n1 ↦ (a12 * n1 * n2 + a13 * n1 * n3 + a14 * n1 * n4 + a23 * n2 * n3 + a24 * n2 * n4 + a34 * n3 * n4) / (n1 + n2 + n3 + n4)) n1 = (a12 * n2 + a13 * n3 + a14 * n4) / nt - GE / nt := by
  subst eGE ent
  have hder : HasDerivAt (fun n1 ↦ (a12 * n1 * n2 + a13 * n1 * n3 + a14 * n1 * n4 + a23 * n2 * n3 + a24 * n2 * n4 + a34 * n3 * n4) / (n1 + n2 + n3 + n4)) _ n1 :=
    ((((((((hasDerivAt_id' _).const_mul a12).mul_const n2).fun_add (((hasDerivAt_id' _).const_mul a13).mul_const n3)).fun_add (((hasDerivAt_id' _).const_mul a14).mul_const n4)).add_const (a23 * n2 * n3)).add_const (a24 * n2 * n4)).add_const (a34 * n3 * n4)).fun_div ((((hasDerivAt_id' _).add_const n2).add_const n3).add_const n4) (by positivity)
  rw [hder.deriv]
  field_simp

/-- The chemical potentials of pure solid AC and BD minus those of AD and BC equal half the same combination of the liquid interaction coefficients, minus the same combination of the fusion terms. -/
theorem compound_potential_difference_from_liquid_and_fusion_terms (a13 a14 a23 a24 q eA eB eC eD fAC fAD fBC fBD pAC pAD pBC pBD : ℝ) (hq : 0 < q)
    (heA : 0 < eA) (heB : 0 < eB) (heC : 0 < eC) (heD : 0 < eD) (hfAC : 0 < fAC)
    (hfAD : 0 < fAD) (hfBC : 0 < fBC) (hfBD : 0 < fBD)
    (epAC : pAC = eA + eC - q * log 4 + a13 / 2 - fAC)
    (epAD : pAD = eA + eD - q * log 4 + a14 / 2 - fAD)
    (epBC : pBC = eB + eC - q * log 4 + a23 / 2 - fBC)
    (epBD : pBD = eB + eD - q * log 4 + a24 / 2 - fBD) :
    pAC + pBD - pAD - pBC = (a13 + a24 - a14 - a23) / 2 + fAD + fBC - fAC - fBD := by
  subst epBD epBC epAD epAC
  ring

end RegularLiquidAndCompoundPotentialsFor
